import Mathlib

/-!
# Radial Terms in Inverse-Square and Coulomb Scattering

Two particles collide elastically in classical, nonrelativistic mechanics, with the target initially at rest. The potential V(r) is central and repulsive, and is either inverse-square, V = A/r², or unscreened Coulomb. E_c is the energy of relative motion, r the separation and r₀ the closest approach.

In the theorems, u = r₀/r is the reduced inverse separation and b is the impact parameter. For the inverse-square potential, a = A/E_c and r₀² = b² + a. For the Coulomb potential, q = b²/r₀² and V/E_c = (1 − q)u.

The radial term is 1 − V/E_c − b²u²/r₀². The scattering-angle integral contains the factor g(u), the square root of (1 − u²) divided by the radial term. For the Coulomb potential, g(u) = √((1 + u)/(1 + qu)).
-/

open Real

namespace RadialTermsInInverseSquareAnd

/-- For the inverse-square potential with r₀² = b² + a, the radial term equals 1 − u². -/
theorem inverse_square_radial_term_eq_one_sub_sq (u b a : ℝ) (hu : 0 < u) (hb : 0 < b) (ha : 0 < a) :
    1 - a * u ^ 2 / (b ^ 2 + a) - b ^ 2 * u ^ 2 / (b ^ 2 + a) = 1 - u ^ 2 := by
  field_simp
  ring

/-- For the Coulomb potential, the radial term 1 − (1 − q)u − qu² factors into (1 − u)(1 + qu). -/
theorem coulomb_radial_term_factorization (u q : ℝ) (hu : 0 < u) (hq : 0 < q) :
    1 - (1 - q) * u - q * u ^ 2 = (1 - u) * (1 + q * u) := by
  ring

/-- For the Coulomb potential, the derivative of the factor g(u) with respect to u at u = 0 is (1 − q)/2. -/
theorem coulomb_integrand_factor_deriv_at_zero (q : ℝ) (hq : 0 < q) (hne : 1 + q * 0 ≠ 0) :
    deriv (fun u ↦ √((1 + u) / (1 + q * u))) 0 = (1 - q) / 2 := by
  have hder : HasDerivAt (fun u ↦ √((1 + u) / (1 + q * u))) _ 0 :=
    (((hasDerivAt_id' _).const_add 1).fun_div (((hasDerivAt_id' _).const_mul q).const_add 1) (by positivity)).sqrt (by positivity)
  rw [hder.deriv]
  norm_num

end RadialTermsInInverseSquareAnd
